import Mathlib

/-!
# Surface groove travelling with a grain boundary

A grain boundary crosses a thin film and moves at steady speed v > 0, carrying a surface groove with it. The surface changes by surface diffusion, its slopes are small, and it is flat far away on both sides. Let x be the position relative to the moving groove root, positive in the direction of travel, and y the outward surface height relative to the distant flat surface. The steady profile then obeys y''' = k³ y. Here k = (v/B)^(1/3) is an inverse length, and B is the Mullins coefficient for surface diffusion (length⁴/time). The depth of the root below the distant flat surface is d > 0. The profiles are

behind the root (x < 0): y = −d exp(kx)
ahead of the root (x > 0): y = −d exp(−kx/2) [cos(√3 kx/2) − √3 sin(√3 kx/2)]
-/

open Real

namespace SurfaceGrooveTravellingWithAGrain

/-- At the groove root x = 0, the profile ahead and the profile behind give the same surface height. -/
theorem leading_and_trailing_heights_agree_at_root (k d : ℝ) (hk : 0 < k) (hd : 0 < d) :
    (-d) * exp ((-k) * 0 / 2) * (cos (√3 * k * 0 / 2) - √3 * sin (√3 * k * 0 / 2)) = (-d) * exp (k * 0) := by
  norm_num

/-- The profile behind the root, y = −d exp(kx), has slope −kd at x = 0. -/
theorem trailing_profile_slope_at_root (k d : ℝ) (hk : 0 < k) (hd : 0 < d) :
    deriv (fun x ↦ (-d) * exp (k * x)) 0 = (-k) * d := by
  have hder : HasDerivAt (fun x ↦ (-d) * exp (k * x)) _ 0 :=
    ((hasDerivAt_id' _).const_mul k).exp.const_mul (-d)
  rw [hder.deriv]
  simp
  ring

end SurfaceGrooveTravellingWithAGrain
